import Mathlib

/-!
# Porosity scaling of subcritical crack growth

A straight crack front of length Ws crosses a porous film whose crack plane has pore fraction ps. Gs is the energy release rate per nominal area. Each bond occupies length aa along the advance and width bb along the front; Ns counts bonds per solid area. The nfront front bonds share the load equally, each rupture releasing energy wsh. Ligaments keep the dense material's bond density and kinetics. Net rupture starts when wsh exceeds dg. For an example cubic rate law with prefactor k0s, vpowp is the film's crack velocity.

For thermally activated rupture, dg is the free-energy cost of breaking an unloaded bond, kT the thermal energy, kp and km the rupture and re-formation rates, t time, and th an auxiliary variable. With equally biased barriers, velocity is proportional to sinh(ups) in the film and sinh(uds) in the dense material, with load scale etas = 2·Ns·kT.
-/

open Real

namespace PorosityScalingOfSubcriticalCrackGrowth

/-- When the energy Gs·Ws·aa released in an advance by one cell is shared equally among the nfront = (1 − ps)·Ws/bb front bonds, each receives Gs/((1 − ps)·Ns). -/
theorem energy_per_bond_eq_load_div_nominal_bond_density (Gs aa bb Ws ps Ns nfront wsh : ℝ) (hGs : 0 < Gs) (haa : 0 < aa) (hbb : 0 < bb)
    (hWs : 0 < Ws) (hps : 0 < ps) (hne : nfront ≠ 0) (hne1 : (1 - ps) * Ns ≠ 0)
    (eNs : Ns = 1 / (aa * bb)) (enfront : nfront = (1 - ps) * Ws / bb)
    (ewsh : wsh = Gs * Ws * aa / nfront) :
    wsh = Gs / ((1 - ps) * Ns) := by
  subst ewsh enfront eNs
  field_simp

/-- For the net rupture rate k0s·((wsh/dg)³ − 1) per bond, the porous film's velocity, taken as the front's total rupture rate divided by the bonds per unit advance, equals the dense material's expression aa·k0s·((G/(Ns·dg))³ − 1) at the load G = Gs/(1 − ps). -/
theorem cubic_rate_porous_velocity_eq_dense_velocity_at_scaled_load (Gs aa bb Ws dg k0s ps Ns nfront wsh vpowp : ℝ) (hGs : 0 < Gs) (haa : 0 < aa)
    (hbb : 0 < bb) (hWs : 0 < Ws) (hdg : 0 < dg) (hk0s : 0 < k0s) (hps : 0 < ps)
    (hne : nfront ≠ 0) (hne1 : (1 - ps) * Ns * Ws ≠ 0) (hne2 : 1 - ps ≠ 0)
    (eNs : Ns = 1 / (aa * bb)) (enfront : nfront = (1 - ps) * Ws / bb)
    (ewsh : wsh = Gs * Ws * aa / nfront)
    (evpowp : vpowp = nfront * k0s * ((wsh / dg) ^ 3 - 1) / ((1 - ps) * Ns * Ws)) :
    vpowp = aa * k0s * ((Gs / (1 - ps) / (1 / (aa * bb) * dg)) ^ 3 - 1) := by
  subst evpowp ewsh enfront eNs
  field_simp

/-- The derivative of exp(t·(kp·(exp(th) − 1) + km·(exp(−th) − 1))) with respect to th at th = 0 equals the net rupture rate kp − km times the time t. -/
theorem deriv_at_zero_eq_net_rupture_rate_mul_time (t kp km : ℝ) (ht : 0 < t) (hkp : 0 < kp) (hkm : 0 < km) :
    deriv (fun th ↦ exp (t * (kp * (exp th - 1) + km * (exp (-th) - 1)))) 0 = (kp - km) * t := by
  have hder : HasDerivAt (fun th ↦ exp (t * (kp * (exp th - 1) + km * (exp (-th) - 1)))) _ 0 :=
    (((((hasDerivAt_id' _).exp.sub_const 1).const_mul kp).fun_add (((hasDerivAt_id' _).fun_neg.exp.sub_const 1).const_mul km)).const_mul t).exp
  rw [hder.deriv]
  simp
  ring

/-- For thermally activated rupture, the film's threshold load (1 − ps)·Ns·dg times 1/((1 − ps)·etas), the high-velocity slope of ln(velocity) against load, equals dg/(2·kT), which does not depend on the pore fraction. -/
theorem threshold_mul_limiting_slope_independent_of_porosity (aa bb kT dg ps Ns etas : ℝ) (haa : 0 < aa) (hbb : 0 < bb) (hkT : 0 < kT) (hdg : 0 < dg)
    (hps : 0 < ps) (hne : (1 - ps) * etas ≠ 0) (eNs : Ns = 1 / (aa * bb))
    (eetas : etas = 2 * Ns * kT) :
    (1 - ps) * Ns * dg / ((1 - ps) * etas) = dg / (2 * kT) := by
  subst eetas eNs
  grind

/-- At the same load Gs, the arguments of the sinh velocity law for the porous film and the dense material differ by ups − uds = ps·Gs/((1 − ps)·etas). -/
theorem porous_minus_dense_sinh_argument_at_equal_load (Gs aa bb kT dg ps Ns etas uds ups : ℝ) (hGs : 0 < Gs) (haa : 0 < aa) (hbb : 0 < bb)
    (hkT : 0 < kT) (hdg : 0 < dg) (hps : 0 < ps) (hne : (1 - ps) * etas ≠ 0)
    (eNs : Ns = 1 / (aa * bb)) (eetas : etas = 2 * Ns * kT)
    (euds : uds = (Gs - Ns * dg) / etas)
    (eups : ups = (Gs - (1 - ps) * Ns * dg) / ((1 - ps) * etas)) :
    ups - uds = ps * Gs / ((1 - ps) * etas) := by
  subst eups euds eetas eNs
  grind

end PorosityScalingOfSubcriticalCrackGrowth
